import Mathlib

/-!
# Area ratio of a back-to-back transistor pair to a dual-gate bidirectional switch

A bidirectional GaN switch is either two transistors back to back or one dual-gate device with a shared drift region. They are compared at equal on-resistance R and voltage rating. Here d is the drift length and a the length of a gated end (source contact, gate and their gap). Devices are rectangles of uniform sheet resistance Rₛ, so length L and resistance r require area RₛL²/r. Each transistor has length d+a, the dual-gate device d+2a. If one transistor takes the fraction f of R, the pair's area is (1/f + 1/(1−f))·Rₛ(d+a)²/R. For identical transistors, the pair's area divided by the dual-gate area is 4(d+a)²/(d+2a)², called ratio. Further, x = d/a, and s is the positive square root of a target ratio. In two variants, the gated ends have sheet resistance kRₛ, or each transistor gains a drain contact of sheet resistance Rₛ.
-/

open Real

namespace AreaRatioOfABackTo

/-- When the two transistors take the fractions f and 1 − f of the on-resistance, the factor 1/f + 1/(1 − f) in the pair's area equals 1/(f(1 − f)). -/
theorem pair_area_factor_as_single_fraction (f : ℝ) (hf : 0 < f) (hne : 1 - f ≠ 0) (hne1 : f * (1 - f) ≠ 0) :
    1 / f + 1 / (1 - f) = 1 / (f * (1 - f)) := by
  field_simp
  ring

/-- The product f(1 − f) of the two resistance fractions equals 1/4 − (f − 1/2)². -/
theorem resistance_split_product_completed_square (f : ℝ) (hf : 0 < f) :
    f * (1 - f) = 1 / 4 - (f - 1 / 2) ^ 2 := by
  ring

/-- With drift length d = xa, the area ratio 4(d + a)²/(d + 2a)² equals 4(x + 1)²/(x + 2)². -/
theorem area_ratio_in_terms_of_relative_drift_length (a x ratio : ℝ) (ha : 0 < a) (hx : 0 < x)
    (eratio : ratio = 4 * (x + 1) ^ 2 / (x + 2) ^ 2) :
    4 * (x * a + a) ^ 2 / (x * a + 2 * a) ^ 2 = ratio := by
  subst eratio
  field_simp

/-- The area ratio falls short of 4 by 4(2x + 3)/(x + 2)². -/
theorem area_ratio_shortfall_from_four (x ratio : ℝ) (hx : 0 < x) (eratio : ratio = 4 * (x + 1) ^ 2 / (x + 2) ^ 2) :
    4 - ratio = 4 * (2 * x + 3) / (x + 2) ^ 2 := by
  subst eratio
  field_simp
  ring

/-- For positive s ≠ 2, substituting x = 2(s − 1)/(2 − s) into the area ratio 4(x + 1)²/(x + 2)² gives s². -/
theorem relative_drift_length_for_target_area_ratio (s : ℝ) (hs : 0 < s) (hne : (2 * (s - 1) / (2 - s) + 2) ^ 2 ≠ 0) (hne1 : 2 - s ≠ 0) :
    4 * (2 * (s - 1) / (2 - s) + 1) ^ 2 / (2 * (s - 1) / (2 - s) + 2) ^ 2 = s ^ 2 := by
  field_simp
  ring

/-- With gated ends of sheet resistance kRₛ, the width of each of the pair's identical transistors divided by the dual-gate width, 2(d + ka)/(d + 2ka), equals 1 + d/(d + 2ka). -/
theorem width_ratio_with_gated_end_resistance_factor (d a k : ℝ) (hd : 0 < d) (ha : 0 < a) (hk : 0 < k) :
    2 * (d + k * a) / (d + 2 * k * a) = 1 + d / (d + 2 * k * a) := by
  field_simp
  ring

/-- The derivative of the width ratio 2(d + ka)/(d + 2ka) with respect to k is −2ad/(d + 2ka)². -/
theorem width_ratio_derivative_in_gated_end_resistance_factor (d a k : ℝ) (hd : 0 < d) (ha : 0 < a) (hk : 0 < k) :
    deriv (fun k ↦ 2 * (d + k * a) / (d + 2 * k * a)) k = (-2) * a * d / (d + 2 * k * a) ^ 2 := by
  have hder : HasDerivAt (fun k ↦ 2 * (d + k * a) / (d + 2 * k * a)) _ k :=
    ((((hasDerivAt_id' _).mul_const a).const_add d).const_mul 2).fun_div ((((hasDerivAt_id' _).const_mul 2).mul_const a).const_add d) (by positivity)
  rw [hder.deriv]
  ring

/-- If each transistor of the pair has a drain contact of length a, the area ratio at uniform sheet resistance, 4(d + a + a)²/(d + 2a)², equals 4. -/
theorem area_ratio_is_four_when_drain_contact_as_long_as_gated_end (d a : ℝ) (hd : 0 < d) (ha : 0 < a) :
    4 * (d + a + a) ^ 2 / (d + 2 * a) ^ 2 = 4 := by
  field_simp
  ring

end AreaRatioOfABackTo
